import Mathlib

/-!
# Predicting the etch rate midway between two measured wafers

Between two cleans of an etch chamber, the etch rate at wafer count t is a known trend plus a random deviation X(t). The deviation has mean zero and covariance S² exp(−|t − t′|/L), with S > 0 and L > 0. It is measured without noise at t = 0 and t = d, where d > 0, and its value at the midpoint t = d/2 is predicted by w0·X(0) + wd·X(d).

The real numbers w0 and wd are the weights of the two measured values. The number r = exp(−d/(2L)) is the correlation between the midpoint and either measured wafer, and r² is the correlation between the two measured wafers. Mean squared errors are given in units of S². The smallest one over all choices of weights is (1 − r²)/(1 + r²).
-/

open Real

namespace PredictingTheEtchRateMidwayBetween

/-- The mean squared error of the midpoint prediction equals (1 − r²)/(1 + r²) plus two square terms. One contains the deviation of the sum of the weights from 2r/(1 + r²), the other the difference of the weights. -/
theorem midpoint_prediction_error_eq_completed_squares (w0 wd r : ℝ) (hr : 0 < r) :
    1 - 2 * r * (w0 + wd) + w0 ^ 2 + wd ^ 2 + 2 * r ^ 2 * w0 * wd = (1 - r ^ 2) / (1 + r ^ 2) + (1 + r ^ 2) / 2 * (w0 + wd - 2 * r / (1 + r ^ 2)) ^ 2 + (1 - r ^ 2) / 2 * (w0 - wd) ^ 2 := by
  field_simp
  ring

/-- With both weights equal to one half, the mean squared error of the midpoint prediction differs from the smallest value (1 − r²)/(1 + r²) by (1 − r)⁴/(2(1 + r²)). -/
theorem plain_average_excess_error (r : ℝ) (hr : 0 < r) :
    1 - 2 * r + (1 + r ^ 2) / 2 - (1 - r ^ 2) / (1 + r ^ 2) = (1 - r) ^ 4 / (2 * (1 + r ^ 2)) := by
  field_simp
  ring

end PredictingTheEtchRateMidwayBetween
